import Mathlib

/-!
# Wall shear rate in developed channel flow and the thickness of a von Kármán boundary layer

Dilute GeCl₄ in H₂ flows steadily between parallel plates a distance Hs apart, over an absorbing susceptor flush with the floor. The laminar flow is already developed, with mean velocity Us and profile u = 6·Us·(y/Hs)·(1 − y/Hs), where y is the height above the floor. s0 is the wall shear rate, du/dy at y = 0.

A mistaken treatment instead starts a velocity boundary layer of thickness dl at the susceptor edge, under a free stream of velocity Us. Here x is the distance downstream of that edge and nus is the kinematic viscosity. For the cubic profile u/Us = (3/2)(y/dl) − (1/2)(y/dl)³, the von Kármán momentum balance is taken as (39/280)·Us²·d(dl)/dx = 3·nus·Us/(2·dl). No such layer starts in the developed flow, since no-slip already holds upstream. Us, Hs, nus and x are positive.
-/

open Real

namespace WallShearRateInDevelopedChannel

/-- The boundary-layer thickness dl = √(280·nus·x/(13·Us)) satisfies the von Kármán momentum balance for the cubic profile, (39/280)·Us²·d(dl)/dx = 3·nus·Us/(2·dl). -/
theorem sqrt_layer_thickness_satisfies_momentum_balance (x Us nus dl : ℝ) (hx : 0 < x) (hUs : 0 < Us) (hnus : 0 < nus)
    (edl : dl = √(280 * nus * x / (13 * Us))) :
    39 / 280 * Us ^ 2 * deriv (fun x ↦ √(280 * nus * x / (13 * Us))) x = 3 * nus * Us / (2 * dl) := by
  subst edl
  have hder : HasDerivAt (fun x ↦ √(280 * nus * x / (13 * Us))) _ x :=
    (((hasDerivAt_id' _).const_mul (280 * nus)).div_const (13 * Us)).sqrt (by positivity)
  rw [hder.deriv]
  field_simp
  ring

/-- The developed parabolic velocity profile has wall shear rate s0 = 6·Us/Hs at the floor y = 0. -/
theorem developed_flow_wall_shear_rate (Us Hs s0 : ℝ) (hUs : 0 < Us) (hHs : 0 < Hs) (es0 : s0 = 6 * Us / Hs) :
    deriv (fun y ↦ 6 * Us * (y / Hs) * (1 - y / Hs)) 0 = s0 := by
  subst es0
  have hder : HasDerivAt (fun y ↦ 6 * Us * (y / Hs) * (1 - y / Hs)) _ 0 :=
    (((hasDerivAt_id' _).div_const Hs).const_mul (6 * Us)).fun_mul (((hasDerivAt_id' _).div_const Hs).const_sub 1)
  rw [hder.deriv]
  ring

end WallShearRateInDevelopedChannel
